import Mathlib

/-!
# Connected determinant recursion for the Hubbard atom through third order

The Hubbard atom is one site for spin-1/2 fermions, with level energy ξ (measured from the chemical potential) and interaction U between opposite spins, in the grand canonical ensemble at inverse temperature β. Here f = 1/(exp(βξ)+1) is the occupation per spin at U = 0, p = 1−f, and u = βU. The exact occupation per spin is ρ(u) = (fp+f²exp(−u))/(1−f²+f²exp(−u)).

In the expansion ρ = Σₙ (−u)ⁿCₙ/n!, Cₙ is the sum of connected diagrams with n labelled vertices; C₀ = f, and C1, C2, C3 denote C₁, C₂, C₃. For n ≥ 1, the sum of all diagrams and the sum of vacuum diagrams both equal f². Subtracting disconnected diagrams gives the recursion Cₙ = f² − f²Σₖ binom(n,k)Cₖ, summed over 0 ≤ k < n. The theorems take its cases n = 1, 2, 3 as hypotheses.
-/

open Real

namespace ConnectedDeterminantRecursionForTheHubbard

/-- The recursion gives the second-order connected sum C2 = f²p(1 − 2f²). -/
theorem second_order_connected_sum_closed_form (f C1 C2 p : ℝ) (hf : 0 < f) (eC1 : C1 = f ^ 2 - f ^ 3)
    (eC2 : C2 = f ^ 2 - f ^ 3 - 2 * C1 * f ^ 2) (ep : p = 1 - f) :
    C2 = f ^ 2 * p * (1 - 2 * f ^ 2) := by
  subst ep eC2 eC1
  ring

/-- The value of C2 from the recursion equals f³p(p − f) + f²p²(p − f) + 2f³p². These three terms are the weights of the six connected second-order diagrams, added in pairs. -/
theorem second_order_recursion_eq_sum_of_diagram_pairs (f C1 C2 p : ℝ) (hf : 0 < f) (eC1 : C1 = f ^ 2 - f ^ 3)
    (eC2 : C2 = f ^ 2 - f ^ 3 - 2 * C1 * f ^ 2) (ep : p = 1 - f) :
    C2 = f ^ 3 * p * (p - f) + f ^ 2 * p ^ 2 * (p - f) + 2 * f ^ 3 * p ^ 2 := by
  subst ep eC2 eC1
  ring

/-- The recursion gives the third-order connected sum C3 = f²p(1 − 6f² + 6f⁴). -/
theorem third_order_connected_sum_closed_form (f C1 C2 C3 p : ℝ) (hf : 0 < f) (eC1 : C1 = f ^ 2 - f ^ 3)
    (eC2 : C2 = f ^ 2 - f ^ 3 - 2 * C1 * f ^ 2)
    (eC3 : C3 = f ^ 2 - f ^ 3 - 3 * C1 * f ^ 2 - 3 * C2 * f ^ 2) (ep : p = 1 - f) :
    C3 = f ^ 2 * p * (1 - 6 * f ^ 2 + 6 * f ^ 4) := by
  subst ep eC3 eC2 eC1
  ring

/-- The terms f⁴, 8f⁴ − 4f² and 27f⁴ − 18f² + 1, which fast subset convolution assigns to sets of one, two and three vertices, are added with weights 3, −3 and 1. Multiplied by f²p, this sum equals the value of C3 from the recursion. -/
theorem third_order_alternating_subset_sum_eq_recursion (f C1 C2 C3 p : ℝ) (hf : 0 < f) (eC1 : C1 = f ^ 2 - f ^ 3)
    (eC2 : C2 = f ^ 2 - f ^ 3 - 2 * C1 * f ^ 2)
    (eC3 : C3 = f ^ 2 - f ^ 3 - 3 * C1 * f ^ 2 - 3 * C2 * f ^ 2) (ep : p = 1 - f) :
    f ^ 2 * p * (3 * f ^ 4 - 3 * (8 * f ^ 4 - 4 * f ^ 2) + 27 * f ^ 4 - 18 * f ^ 2 + 1) = C3 := by
  subst ep eC3 eC2 eC1
  ring

end ConnectedDeterminantRecursionForTheHubbard
